import Mathlib

/-!
# Energy and adjacency eigenvalue in a fourfold-bonded network

In a network of identical atoms, each bonded to four neighbours, every atom carries four orthonormal sp³ hybrids, one along each bond. Hybrids on different atoms are taken as orthogonal. The Hamiltonian couples only hybrids on the same atom and the two hybrids that share a bond, equally on all bonds.

The s level Es lies below the p level Ep. The symbol en is the depth of a state's energy below the hybrid energy (Es + 3Ep)/4, v is (Ep − Es)/4, which is minus the matrix element between two different hybrids on one atom, and w is minus the matrix element between the two hybrids of a bond. All three are positive here.

For a state whose sums of hybrid amplitudes on the atoms are not all zero, ε = ((en − v)² − 4v² − w²)/(v w) is an eigenvalue of the network's adjacency matrix.
-/

open Real

namespace EnergyAndAdjacencyEigenvalueInA

/-- The expression (en + v)² − w² − 4v(en + v), which stands for v w ε, equals (en − v)² − 4v² − w². -/
theorem adjacency_condition_complete_square (en v w : ℝ) (hen : 0 < en) (hv : 0 < v) (hw : 0 < w) :
    (en + v) ^ 2 - w ^ 2 - 4 * v * (en + v) = (en - v) ^ 2 - 4 * v ^ 2 - w ^ 2 := by
  ring

/-- The derivative of ε = ((en − v)² − 4v² − w²)/(v w) with respect to the energy depth en, at fixed v and w, is 2(en − v)/(v w). -/
theorem deriv_adjacency_eigenvalue_wrt_energy_depth (en v w : ℝ) (hen : 0 < en) (hv : 0 < v) (hw : 0 < w) :
    deriv (fun en ↦ ((en - v) ^ 2 - 4 * v ^ 2 - w ^ 2) / (v * w)) en = 2 * (en - v) / (v * w) := by
  have hder : HasDerivAt (fun en ↦ ((en - v) ^ 2 - 4 * v ^ 2 - w ^ 2) / (v * w)) _ en :=
    (((((hasDerivAt_id' _).sub_const v).fun_pow 2).sub_const (4 * v ^ 2)).sub_const (w ^ 2)).div_const (v * w)
  rw [hder.deriv]
  ring

end EnergyAndAdjacencyEigenvalueInA
